import Mathlib

/-!
# Ladder coefficients in the recursion for the angular momentum metric tensor

With ħ = 1 and Condon–Shortley phases, the ladder operators act as J±|j m⟩ = c±(m)|j, m±1⟩, where c±(m) = √[(j∓m)(j±m+1)]. A matrix G that carries the generators of a rotation matrix into those of its complex conjugate is antidiagonal, G[m,m′] = γ(m) δ(m,−m′), and obeys G J₊ = −J₋ G. This gives γ(m) c₊(−m−1) = −c₋(m+1) γ(m+1) for m = −j, …, j−1. The two ladder coefficients are equal and nonzero, so they cancel and leave γ(m+1) = −γ(m), the alternating sign of the metric tensor. The theorems are the algebraic identities for the expressions under the square roots of these two coefficients. The symbol jj is the angular momentum quantum number j, and mm is the projection m. Both are taken as positive real numbers in the theorems.
-/

open Real

namespace LadderCoefficientsInTheRecursionFor

/-- For positive j and m, the expression under the square root of the raising coefficient c₊(−m−1) equals (j−m)(j+m+1). -/
theorem raising_radicand_at_neg_m_sub_one (jj mm : ℝ) (hjj : 0 < jj) (hmm : 0 < mm) :
    (jj - ((-mm) - 1)) * (jj + ((-mm) - 1) + 1) = (jj - mm) * (jj + mm + 1) := by
  ring

/-- For positive j and m, the expression under the square root of the lowering coefficient c₋(m+1) equals (j−m)(j+m+1). -/
theorem lowering_radicand_at_m_add_one (jj mm : ℝ) (hjj : 0 < jj) (hmm : 0 < mm) :
    (jj + (mm + 1)) * (jj - (mm + 1) + 1) = (jj - mm) * (jj + mm + 1) := by
  ring

end LadderCoefficientsInTheRecursionFor
